import Mathlib

/-!
# Porosity from refractive index: algebra of the Lorentz–Lorenz relation and the coated sphere

A transparent, isotropic, non-magnetic film consists of a solid skeleton and empty pores much smaller than the wavelength, so electrostatics applies. The vacuum permittivity is e0; all other permittivities are relative. The film's permittivity (squared refractive index) is em or u, the skeleton's is w. With L = (u − 1)/(u + 2) and Lₛ = (w − 1)/(w + 2), the Lorentz–Lorenz porosity is 1 − L/Lₛ.

In the dipole model, with isotropically distributed neighbours, the local field is E + Π/(3·e0), where E is the macroscopic field and Π = e0(em − 1)E the polarisation.

In the coated-sphere model, a core of permittivity ec and volume fraction fv lies in a concentric shell of permittivity eh, and bt = (ec − eh)/(ec + 2eh). The sphere leaves a uniform applied field undisturbed in a medium of effective permittivity est = eh(1 + 2·fv·bt)/(1 − fv·bt).
-/

open Real

namespace PorosityFromRefractiveIndexAlgebraOf

/-- The ratio of local to macroscopic field, 1 + e0(em − 1)/(3·e0), equals (em + 2)/3. -/
theorem lorentz_local_field_factor (e0 em : ℝ) (he0 : 0 < e0) (hem : 0 < em) :
    1 + e0 * (em - 1) / (3 * e0) = (em + 2) / 3 := by
  field_simp
  ring

/-- For positive core and shell permittivities, the contrast factor bt satisfies ec(1 − bt) = eh(1 + 2bt). -/
theorem core_shell_permittivity_identity (ec eh bt : ℝ) (hec : 0 < ec) (heh : 0 < eh) (ebt : bt = (ec - eh) / (ec + 2 * eh)) :
    ec * (1 - bt) = eh * (1 + 2 * bt) := by
  subst ebt
  field_simp
  ring

/-- The effective permittivity of the coated sphere minus the shell permittivity equals 3·eh·fv·bt/(1 − fv·bt). -/
theorem effective_minus_shell_permittivity (ec eh fv bt est : ℝ) (hec : 0 < ec) (heh : 0 < eh) (hfv : 0 < fv)
    (hne : 1 - fv * bt ≠ 0) (ebt : bt = (ec - eh) / (ec + 2 * eh))
    (eest : est = eh * (1 + 2 * fv * bt) / (1 - fv * bt)) :
    est - eh = 3 * eh * fv * bt / (1 - fv * bt) := by
  subst eest ebt
  grind

/-- The effective permittivity of the coated sphere plus twice the shell permittivity equals 3·eh/(1 − fv·bt). -/
theorem effective_plus_twice_shell_permittivity (ec eh fv bt est : ℝ) (hec : 0 < ec) (heh : 0 < eh) (hfv : 0 < fv)
    (hne : 1 - fv * bt ≠ 0) (ebt : bt = (ec - eh) / (ec + 2 * eh))
    (eest : est = eh * (1 + 2 * fv * bt) / (1 - fv * bt)) :
    est + 2 * eh = 3 * eh / (1 - fv * bt) := by
  subst eest ebt
  grind

/-- The contrast of the effective medium with the shell, (est − eh)/(est + 2eh), equals the core volume fraction times the contrast of the core with the shell, (ec − eh)/(ec + 2eh). -/
theorem coated_sphere_mixing_rule (ec eh fv bt est : ℝ) (hec : 0 < ec) (heh : 0 < eh) (hfv : 0 < fv)
    (hne : 1 - fv * bt ≠ 0) (hne1 : est + 2 * eh ≠ 0) (ebt : bt = (ec - eh) / (ec + 2 * eh))
    (eest : est = eh * (1 + 2 * fv * bt) / (1 - fv * bt)) :
    (est - eh) / (est + 2 * eh) = fv * (ec - eh) / (ec + 2 * eh) := by
  subst eest ebt
  grind

/-- With L = (em − 1)/(em + 2), the factor 1/(1 − L), which relates the uniform part of the field in an empty shell to the applied field, equals the Lorentz local-field factor (em + 2)/3. -/
theorem empty_shell_field_factor_eq_local_field_factor (em : ℝ) (hem : 0 < em) (hne : 1 - (em - 1) / (em + 2) ≠ 0) :
    1 / (1 - (em - 1) / (em + 2)) = (em + 2) / 3 := by
  field_simp
  ring

/-- For film permittivity u and skeleton permittivity w ≠ 1, the Lorentz–Lorenz porosity 1 − L/Lₛ equals 3(w − u)/[(w − 1)(u + 2)]. -/
theorem lorentz_lorenz_porosity_over_common_denominator (u w : ℝ) (hu : 0 < u) (hw : 0 < w) (hne : (w - 1) / (w + 2) ≠ 0)
    (hne1 : (w - 1) * (u + 2) ≠ 0) :
    1 - (u - 1) / (u + 2) / ((w - 1) / (w + 2)) = 3 * (w - u) / ((w - 1) * (u + 2)) := by
  grind

end PorosityFromRefractiveIndexAlgebraOf
